import Mathlib

/-!
# Back-Gate Window and Threshold Shift of a Depleted Film between Two Gates

A p-type semiconductor film lies between two independently biased gates. It is fully depleted, with uniform charge density −qs·ns, and its potential depends only on the distance x from the front surface. The gate dielectrics contain no space charge.

Here qs is the elementary charge, ns the acceptor density, ts the film thickness and es the film permittivity. p1 and p2 are the front and back surface potentials; in the theorems with gate quantities, p1 is the fixed threshold value. field1 and field2 are the fields at the front and back surfaces, positive from front to back, and prof is the potential at x. Per unit area, A1 and A2 are the front and back dielectric capacitances, cs = es/ts is the film capacitance and qd = qs·ns·ts the magnitude of the depletion charge. f1 and f2 are the front and back flat-band voltages; lowedge and highedge are the back-gate voltages bounding the window.
-/

open Real

namespace BackGateWindowAndThresholdShift

/-- The quadratic potential profile with front field (p1 − p2)/ts + qs·ns·ts/(2·es) takes the value p2 at the back surface. -/
theorem potential_at_back_surface (es ts qs ns p1 p2 : ℝ) (hes : 0 < es) (hts : 0 < ts) (hqs : 0 < qs) (hns : 0 < ns)
    (hp1 : 0 < p1) (hp2 : 0 < p2) :
    p1 - ((p1 - p2) / ts + qs * ns * ts / (2 * es)) * ts + qs * ns * ts ^ 2 / (2 * es) = p2 := by
  field_simp
  ring

/-- The negative derivative of the potential profile with respect to x, taken at the back surface, is (p1 − p2)/ts − qs·ns·ts/(2·es). -/
theorem field_at_back_surface (es ts qs ns p1 p2 field2 : ℝ) (hes : 0 < es) (hts : 0 < ts) (hqs : 0 < qs)
    (hns : 0 < ns) (hp1 : 0 < p1) (hp2 : 0 < p2)
    (efield2 : field2 = (p1 - p2) / ts - qs * ns * ts / (2 * es)) :
    -deriv (fun x ↦ p1 - ((p1 - p2) / ts + qs * ns * ts / (2 * es)) * x + qs * ns * x ^ 2 / (2 * es)) ts = field2 := by
  subst efield2
  have hder : HasDerivAt (fun x ↦ p1 - ((p1 - p2) / ts + qs * ns * ts / (2 * es)) * x + qs * ns * x ^ 2 / (2 * es)) _ ts :=
    (((hasDerivAt_id' _).const_mul ((p1 - p2) / ts + qs * ns * ts / (2 * es))).const_sub p1).fun_add ((((hasDerivAt_id' _).fun_pow 2).const_mul (qs * ns)).div_const (2 * es))
  rw [hder.deriv]
  ring

/-- With the front surface at threshold and the back gate at lowedge, the expression for the back surface potential equals zero. -/
theorem back_surface_potential_zero_at_lower_edge (es ts qs ns A2 p1 f2 cs qd lowedge : ℝ) (hes : 0 < es) (hts : 0 < ts) (hqs : 0 < qs)
    (hns : 0 < ns) (hA2 : 0 < A2) (hp1 : 0 < p1) (ecs : cs = es / ts)
    (eqd : qd = qs * ns * ts) (elowedge : lowedge = f2 - cs * p1 / A2 + qd / (2 * A2)) :
    (A2 * (lowedge - f2) + es / ts * p1 - qs * ns * ts / 2) / (es / ts + A2) = 0 := by
  subst elowedge eqd ecs
  field_simp
  ring

/-- With the front surface at threshold and the back gate at highedge, the expression for the back surface potential equals the threshold surface potential p1. -/
theorem back_surface_potential_eq_threshold_at_upper_edge (es ts qs ns A2 p1 f2 qd highedge : ℝ) (hes : 0 < es) (hts : 0 < ts) (hqs : 0 < qs)
    (hns : 0 < ns) (hA2 : 0 < A2) (hp1 : 0 < p1) (eqd : qd = qs * ns * ts)
    (ehighedge : highedge = f2 + p1 + qd / (2 * A2)) :
    (A2 * (highedge - f2) + es / ts * p1 - qs * ns * ts / 2) / (es / ts + A2) = p1 := by
  subst ehighedge eqd
  field_simp
  ring

/-- The back-gate window has the width p1·(1 + cs/A2). -/
theorem back_gate_window_width (es ts qs ns A2 p1 f2 cs qd highedge lowedge : ℝ) (hes : 0 < es) (hts : 0 < ts)
    (hqs : 0 < qs) (hns : 0 < ns) (hA2 : 0 < A2) (hp1 : 0 < p1) (ecs : cs = es / ts)
    (eqd : qd = qs * ns * ts) (ehighedge : highedge = f2 + p1 + qd / (2 * A2))
    (elowedge : lowedge = f2 - cs * p1 / A2 + qd / (2 * A2)) :
    highedge - lowedge = p1 * (1 + cs / A2) := by
  subst elowedge ehighedge eqd ecs
  ring

/-- The front threshold voltage at the upper edge of the back-gate window minus that at the lower edge is −cs·p1/A1. -/
theorem threshold_voltage_change_across_window (es ts qs ns A1 A2 p1 f1 f2 cs qd highedge lowedge : ℝ) (hes : 0 < es) (hts : 0 < ts)
    (hqs : 0 < qs) (hns : 0 < ns) (hA1 : 0 < A1) (hA2 : 0 < A2) (hp1 : 0 < p1)
    (ecs : cs = es / ts) (eqd : qd = qs * ns * ts)
    (ehighedge : highedge = f2 + p1 + qd / (2 * A2))
    (elowedge : lowedge = f2 - cs * p1 / A2 + qd / (2 * A2)) :
    f1 + p1 + qs * ns * ts / (2 * A1) + es / ts * (A2 * (p1 + f2 - highedge) + qs * ns * ts / 2) / (A1 * (es / ts + A2)) - (f1 + p1 + qs * ns * ts / (2 * A1) + es / ts * (A2 * (p1 + f2 - lowedge) + qs * ns * ts / 2) / (A1 * (es / ts + A2))) = (-cs) * p1 / A1 := by
  subst elowedge ehighedge eqd ecs
  field_simp
  ring

/-- The potential in the film equals (ts − x)·(p1/ts − qs·ns·x/(2·es)) plus the term p2·x/ts, which is linear in x. -/
theorem potential_profile_split_form (x es ts qs ns p1 p2 field1 prof : ℝ) (hx : 0 < x) (hes : 0 < es) (hts : 0 < ts)
    (hqs : 0 < qs) (hns : 0 < ns) (hp1 : 0 < p1) (hp2 : 0 < p2)
    (efield1 : field1 = (p1 - p2) / ts + qs * ns * ts / (2 * es))
    (eprof : prof = p1 - field1 * x + qs * ns * x ^ 2 / (2 * es)) :
    prof = (ts - x) * (p1 / ts - qs * ns * x / (2 * es)) + p2 * x / ts := by
  subst eprof efield1
  field_simp
  ring

end BackGateWindowAndThresholdShift
